import Mathlib

/-!
# Thermal resistances of a two-chiplet processor from safe core powers

Two identical chiplets carry four identical cores each. In a steady linear model, a core's temperature rise per watt is a for its own power, b for power in another core of its chiplet and c for power in a core of the other chiplet, with a at least as large as b and c.

t1, t4 and t8 are the greatest core temperature rises per watt per core, over all choices of 1, 4 and 8 equally powered cores. If b ≥ c, then b = (t4 − t1)/3 and c = (t8 − t4)/4.

uu is the allowed temperature rise, and p1 and p4 are the greatest safe powers per core for 1 and 4 active cores, so t1 = uu/p1 and t4 = uu/p4. sp is the standard uncertainty of each power and su that of uu; all these errors are independent.
-/

open Real

namespace ThermalResistancesOfATwoChiplet

/-- For six active cores, the greatest temperature rise per watt per core predicted for c ≥ b, minus that predicted for b ≥ c, is two thirds of b − c. Here b and c are the values inferred from t1, t4 and t8 for b ≥ c. -/
theorem six_core_resistance_difference_between_coupling_orders (t1 t4 t8 : ℝ) (ht1 : 0 < t1) (ht4 : 0 < t4) (ht8 : 0 < t8) :
    ((-2) * t1 + 8 * t4 + 3 * t8) / 9 - (t4 + t8) / 2 = 2 * ((t4 - t1) / 3 - (t8 - t4) / 4) / 3 := by
  ring

/-- The first-order variance of b = (uu/p4 − uu/p1)/3 is the sum of a part from the two power readings, ((uu·sp/p1²)² + (uu·sp/p4²)²)/9, and a part from the allowed rise, b²(su/uu)². -/
theorem variance_of_same_chiplet_resistance (p1 p4 uu sp su : ℝ) (hp1 : 0 < p1) (hp4 : 0 < p4) (huu : 0 < uu) (hsp : 0 < sp)
    (hsu : 0 < su) :
    (deriv (fun p1 ↦ (uu / p4 - uu / p1) / 3) p1 * sp) ^ 2 + (deriv (fun p4 ↦ (uu / p4 - uu / p1) / 3) p4 * sp) ^ 2 + (deriv (fun uu ↦ (uu / p4 - uu / p1) / 3) uu * su) ^ 2 = ((uu * sp / p1 ^ 2) ^ 2 + (uu * sp / p4 ^ 2) ^ 2) / 9 + ((uu / p4 - uu / p1) / 3) ^ 2 * (su / uu) ^ 2 := by
  have hder1 : HasDerivAt (fun p1 ↦ (uu / p4 - uu / p1) / 3) _ p1 :=
    (((hasDerivAt_const _ uu).fun_div (hasDerivAt_id' _) (by positivity)).const_sub (uu / p4)).div_const 3
  have hder2 : HasDerivAt (fun p4 ↦ (uu / p4 - uu / p1) / 3) _ p4 :=
    (((hasDerivAt_const _ uu).fun_div (hasDerivAt_id' _) (by positivity)).sub_const (uu / p1)).div_const 3
  have hder3 : HasDerivAt (fun uu ↦ (uu / p4 - uu / p1) / 3) _ uu :=
    (((hasDerivAt_id' _).div_const p4).fun_sub ((hasDerivAt_id' _).div_const p1)).div_const 3
  rw [hder1.deriv, hder2.deriv, hder3.deriv]
  field_simp
  ring

/-- If the power p1 is raised by sp, the resistance uu/p1 changes by the linear term −uu·sp/p1² plus the remainder uu·sp²/(p1²(p1 + sp)). -/
theorem resistance_change_for_finite_power_error (p1 uu sp : ℝ) (hp1 : 0 < p1) (huu : 0 < uu) (hsp : 0 < sp) :
    uu / (p1 + sp) - uu / p1 = (-uu) * sp / p1 ^ 2 + uu * sp ^ 2 / (p1 ^ 2 * (p1 + sp)) := by
  field_simp
  ring

end ThermalResistancesOfATwoChiplet
